import Mathlib

/-!
# Oxide breakdown under a voltage ramp: life consumption and the 1/V law

A HfO₂ gate stack at fixed temperature consumes its life at a rate that depends only on the present voltage. Held at constant voltage, it breaks down after a lifetime that decreases as the voltage rises.

The symbol x has three meanings. In life_consumption_rate_for_linear_defect_feedback, x is a defect measure that grows from 0 to its critical value xc at the rate (1 + x)·log(1 + xc)/tau, where tau is the lifetime at the present voltage. The consumed fraction of life is log(1 + x)/log(1 + xc). In ramp_denominator_product_expansion, x is the breakdown voltage divided by the ramp voltage, minus 1; the ramp integral for the 1/V law contains the factor 1/(1 + x)². In log_lifetime_slope_of_inverse_voltage_law, x is the voltage and the lifetime is t0·exp(c/x), with prefactor t0 and a constant c that has the unit of voltage.
-/

open Real

namespace OxideBreakdownUnderAVoltageRamp

/-- When defects grow at a rate proportional to 1 + x, the consumed fraction of life grows at the rate 1/tau, whatever the present value of x. -/
theorem life_consumption_rate_for_linear_defect_feedback (x xc tau : ℝ) (hx : 0 < x) (hxc : 0 < xc) (htau : 0 < tau) (hne : log (1 + xc) ≠ 0) :
    deriv (fun x ↦ log (1 + x) / log (1 + xc)) x * (1 + x) * log (1 + xc) / tau = 1 / tau := by
  have hder : HasDerivAt (fun x ↦ log (1 + x) / log (1 + xc)) _ x :=
    (((hasDerivAt_id' _).const_add 1).log (by positivity)).div_const (log (1 + xc))
  rw [hder.deriv]
  field_simp

/-- For a ramp voltage below breakdown (x > 0), the denominator (1 + x)² of the ramp integral times 1 − 2x equals 1 − 3x² − 2x³. -/
theorem ramp_denominator_product_expansion (x : ℝ) (hx : 0 < x) :
    (1 + x) ^ 2 * (1 - 2 * x) = 1 - 3 * x ^ 2 - 2 * x ^ 3 := by
  ring

/-- For the 1/V law, the negative derivative of the logarithm of the lifetime with respect to the voltage x is c/x². -/
theorem log_lifetime_slope_of_inverse_voltage_law (x t0 c : ℝ) (hx : 0 < x) (ht0 : 0 < t0) (hc : 0 < c) :
    -deriv (fun x ↦ log (t0 * exp (c / x))) x = c / x ^ 2 := by
  have hder : HasDerivAt (fun x ↦ log (t0 * exp (c / x))) _ x :=
    (((hasDerivAt_const _ c).fun_div (hasDerivAt_id' _) (by positivity)).exp.const_mul t0).log (by positivity)
  rw [hder.deriv]
  field_simp
  ring

end OxideBreakdownUnderAVoltageRamp
